import Mathlib

/-!
# Polaron in a polar oxide: oscillator excitation and coupling from two reactive masses

An electron in the conduction band of a polar oxide couples to a longitudinal optical phonon branch. Units are ħ = band mass = phonon frequency = 1, unless stated otherwise.

In the first theorem, Feynman's trial model binds the electron by a spring to a mass Ms. Here a is the frequency of Ms with the electron held fixed, and b is the frequency of the relative motion, so that 1 + Ms = b²/a². A momentum k given to the electron in the ground state excites the relative oscillator, with a mean number of quanta proportional to k².

In the second theorem, a is the Fröhlich coupling and m is the band mass in electron masses. The reactive masses at two frequencies below the phonon frequency are taken as m(1 + a·G1) and m(1 + a·G2), in electron masses, where G1 and G2 are the response integrals at these frequencies.
-/

open Real

namespace PolaronInAPolarOxideOscillator

/-- The mean number of oscillator quanta divided by k², written with the mass Ms and the frequency b, equals (b² − a²)/(2b³). -/
theorem mean_excitation_coefficient_from_trial_frequencies (a b Ms : ℝ) (ha : 0 < a) (hb : 0 < b) (hne : 2 * Ms * b ≠ 0) (hne1 : 1 + Ms ≠ 0)
    (eMs : Ms = b ^ 2 / a ^ 2 - 1) :
    (Ms / (1 + Ms)) ^ 2 * (1 + Ms) / (2 * Ms * b) = (b ^ 2 - a ^ 2) / (2 * b ^ 3) := by
  subst eMs
  field_simp
  ring

/-- The Fröhlich coupling equals the second reactive mass minus the first, divided by the first times G2 minus the second times G1, provided this divisor is not zero. -/
theorem coupling_from_two_reactive_masses (a m G1 G2 : ℝ) (ha : 0 < a) (hm : 0 < m) (hG1 : 0 < G1) (hG2 : 0 < G2)
    (hne : m * (1 + a * G1) * G2 - m * (1 + a * G2) * G1 ≠ 0) :
    (m * (1 + a * G2) - m * (1 + a * G1)) / (m * (1 + a * G1) * G2 - m * (1 + a * G2) * G1) = a := by
  grind

end PolaronInAPolarOxideOscillator
